import Mathlib

/-!
# Positron in an electron gas: excitation energy and partial fractions for electron–positron scattering

A positron at rest in jellium, an electron gas with a uniform neutralising background, attracts electrons and raises the electron density at its own position. At high density this enhancement is calculated to first order in the Coulomb interaction, which scatters an electron from inside the Fermi sphere to an empty state outside while the positron recoils. Atomic units are used, and both particles have mass 1.

Here k and p are the electron's initial and final wave numbers, and mu is the cosine of the angle between the two wave vectors. The squared momentum transfer is q² = p² + k² − 2·k·p·mu. The excitation energy Δ is the electron's gain in kinetic energy, (p² − k²)/2, plus the positron's recoil energy, q²/2. The first-order enhancement involves an integral of 1/(q²Δ) over final states. The theorems are algebraic steps that prepare its angular integration.
-/

open Real

namespace PositronInAnElectronGasExcitation

/-- The electron's gain in kinetic energy, (p² − k²)/2, and the positron's recoil energy, q²/2, add up to the excitation energy Δ = p² − k·p·mu. -/
theorem excitation_energy_with_positron_recoil (k p mu : ℝ) (hk : 0 < k) (hp : 0 < p) :
    (p ^ 2 - k ^ 2) / 2 + (p ^ 2 + k ^ 2 - 2 * k * p * mu) / 2 = p ^ 2 - k * p * mu := by
  ring

/-- When the squared momentum transfer q², the excitation energy Δ and p² − k² are all nonzero, the integrand 1/(q²Δ) equals (2/q² − 1/Δ)/(p² − k²). -/
theorem enhancement_integrand_partial_fractions (k p mu : ℝ) (hk : 0 < k) (hp : 0 < p)
    (hne : (p ^ 2 + k ^ 2 - 2 * k * p * mu) * (p ^ 2 - k * p * mu) ≠ 0)
    (hne1 : p ^ 2 - k ^ 2 ≠ 0) (hne2 : p ^ 2 + k ^ 2 - 2 * k * p * mu ≠ 0)
    (hne3 : p ^ 2 - k * p * mu ≠ 0) :
    1 / ((p ^ 2 + k ^ 2 - 2 * k * p * mu) * (p ^ 2 - k * p * mu)) = (2 / (p ^ 2 + k ^ 2 - 2 * k * p * mu) - 1 / (p ^ 2 - k * p * mu)) / (p ^ 2 - k ^ 2) := by
  grind

end PositronInAnElectronGasExcitation
